import Mathlib

/-!
# Pauthenier's field-charging law: surface field and charging rate

An initially uncharged dielectric sphere of radius aa and relative permittivity Kx sits in air (relative permittivity 1) in a uniform field of strength f0. It collects positive ions of charge e, mobility Z and far density N that drift along the field lines. Diffusion and the ions' space charge are neglected, the ion flow is steady, and the collected charge is uniform over the surface.

At distance r from the centre, with u = cos θ measured from the field direction, the potential outside the uncharged sphere is −f0·r·u + ((Kx − 1)/(Kx + 2))·f0·aa³·u/r².

Pauthenier's law gives the charge at time tt, as a fraction of the saturation charge, as s = tt/(tt + c1). Here c1 = 4ε₀/(NeZ) is the charging time constant and ε₀ the vacuum permittivity. Both theorems take all their variables as positive.
-/

open Real

namespace PauthenierSFieldChargingLawSurface

/-- At a surface point with u > 0, the radial field of the uncharged sphere in the applied field, minus the derivative of the potential with respect to r at r = aa, equals (3·Kx/(Kx + 2))·f0·u. -/
theorem radial_field_at_surface_of_uncharged_sphere (u aa f0 Kx : ℝ) (hu : 0 < u) (haa : 0 < aa) (hf0 : 0 < f0) (hKx : 0 < Kx) :
    -deriv (fun r ↦ (-f0) * r * u + (Kx - 1) / (Kx + 2) * f0 * aa ^ 3 * u / r ^ 2) aa = 3 * Kx / (Kx + 2) * f0 * u := by
  have hder : HasDerivAt (fun r ↦ (-f0) * r * u + (Kx - 1) / (Kx + 2) * f0 * aa ^ 3 * u / r ^ 2) _ aa :=
    (((hasDerivAt_id' _).const_mul (-f0)).mul_const u).fun_add ((hasDerivAt_const _ ((Kx - 1) / (Kx + 2) * f0 * aa ^ 3 * u)).fun_div ((hasDerivAt_id' _).fun_pow 2) (by positivity))
  rw [hder.deriv]
  field_simp
  ring

/-- At every positive time tt, the charge fraction s = tt/(tt + c1) satisfies the field-charging rate equation ds/d(tt) = (1 − s)²/c1. -/
theorem pauthenier_fraction_satisfies_rate_equation (c1 tt : ℝ) (hc1 : 0 < c1) (htt : 0 < tt) :
    deriv (fun tt ↦ tt / (tt + c1)) tt = (1 - tt / (tt + c1)) ^ 2 / c1 := by
  have hder : HasDerivAt (fun tt ↦ tt / (tt + c1)) _ tt :=
    (hasDerivAt_id' _).fun_div ((hasDerivAt_id' _).add_const c1) (by positivity)
  rw [hder.deriv]
  field_simp
  ring

end PauthenierSFieldChargingLawSurface
